import Mathlib

/-!
# Drift-energy correction to negative differential conductivity of an electron swarm

A steady, uniform electron swarm of conserved number drifts with velocity W in a field E through a gas of fixed density. The momentum-transfer frequency scales as ε^a and the power loss as ε^b, where ε is the electron energy. The velocity distribution is assumed to be a displaced Maxwellian. The symbol n is the drift fraction mW²/(2u), with electron mass m and mean energy u; in the first-order slope, n is its lowest-order value.

Negative differential conductivity means S < 0, where S = d ln W/d ln E. Momentum and energy balance give S = (b−a−γ−λ)/(a+b+γ(1−2b)−λ(1+2a)), which is taken as given here. The finite-drift terms from friction and loss are γ = 2an/5 and λ = 0, respectively, to first order in n. The first-order slope is (b−a)/(a+b) − 4ab(1+a−b)n/(5(a+b)²).
-/

open Real

namespace DriftEnergyCorrectionToNegativeDifferential

/-- For positive exponents a and b, the slope S with γ = 2an/5 and λ = 0 has derivative −4ab(1+a−b)/(5(a+b)²) with respect to the drift fraction n at n = 0. -/
theorem slope_first_order_coefficient_in_drift_fraction (a b : ℝ) (ha : 0 < a) (hb : 0 < b) (hne : a + b + 2 * a * 0 / 5 * (1 - 2 * b) ≠ 0) :
    deriv (fun n ↦ (b - a - 2 * a * n / 5) / (a + b + 2 * a * n / 5 * (1 - 2 * b))) 0 = (-4) * a * b * (1 + a - b) / (5 * (a + b) ^ 2) := by
  have hder : HasDerivAt (fun n ↦ (b - a - 2 * a * n / 5) / (a + b + 2 * a * n / 5 * (1 - 2 * b))) _ 0 :=
    ((((hasDerivAt_id' _).const_mul (2 * a)).div_const 5).const_sub (b - a)).fun_div (((((hasDerivAt_id' _).const_mul (2 * a)).div_const 5).mul_const (1 - 2 * b)).const_add (a + b)) (by positivity)
  rw [hder.deriv]
  field_simp
  ring

/-- For a > 0, the first-order slope evaluated along the line b = a + 2an/5 has zero derivative with respect to the drift fraction n at n = 0 (stated as: the derivative plus 1 equals 1). -/
theorem first_order_slope_stationary_along_shifted_boundary (a : ℝ) (ha : 0 < a) (hne : a + (a + 2 * a * 0 / 5) ≠ 0)
    (hne1 : 5 * (a + (a + 2 * a * 0 / 5)) ^ 2 ≠ 0) :
    deriv (fun n ↦ (a + 2 * a * n / 5 - a) / (a + (a + 2 * a * n / 5)) - 4 * a * (a + 2 * a * n / 5) * (1 + a - (a + 2 * a * n / 5)) * n / (5 * (a + (a + 2 * a * n / 5)) ^ 2)) 0 + 1 = 1 := by
  have hder : HasDerivAt (fun n ↦ (a + 2 * a * n / 5 - a) / (a + (a + 2 * a * n / 5)) - 4 * a * (a + 2 * a * n / 5) * (1 + a - (a + 2 * a * n / 5)) * n / (5 * (a + (a + 2 * a * n / 5)) ^ 2)) _ 0 :=
    ((((((hasDerivAt_id' _).const_mul (2 * a)).div_const 5).const_add a).sub_const a).fun_div (((((hasDerivAt_id' _).const_mul (2 * a)).div_const 5).const_add a).const_add a) (by positivity)).fun_sub ((((((((hasDerivAt_id' _).const_mul (2 * a)).div_const 5).const_add a).const_mul (4 * a)).fun_mul (((((hasDerivAt_id' _).const_mul (2 * a)).div_const 5).const_add a).const_sub (1 + a))).fun_mul (hasDerivAt_id' _)).fun_div (((((((hasDerivAt_id' _).const_mul (2 * a)).div_const 5).const_add a).const_add a).fun_pow 2).const_mul 5) (by positivity))
  rw [hder.deriv]
  field_simp
  ring

/-- For equal exponents b = a > 0 and a positive drift fraction n, the first-order slope equals −n/5. -/
theorem first_order_slope_at_equal_exponents (a n : ℝ) (ha : 0 < a) (hn : 0 < n) :
    (a - a) / (a + a) - 4 * a * a * (1 + a - a) * n / (5 * (a + a) ^ 2) = (-n) / 5 := by
  field_simp
  ring

end DriftEnergyCorrectionToNegativeDifferential
